import Mathlib

/-!
# Counting voids in silicon by stepwise etching: offset variance and pit geometry

A silicon wafer containing randomly placed spherical voids of diameter Dd is etched in steps, and pits are counted in one field. The count per area is fitted as N_V(h + b), with void density N_V, removed thickness h and offset b. The first count, at removal hh, is na; a further total removal Hh adds Ms pits. The offset estimate is Hh·na/Ms − hh, where na and Ms are independent Poisson counts whose variances are estimated by their values.

For the pit geometry, etching is isotropic and an opened void fills with etchant at once, so its pit is the part of a growing sphere below the receding flat surface. Here u is the removal since a buried void was opened, hh is the total removal, and p is the initial depth of a hollow left where the polished surface cut a void.
-/

open Real

namespace CountingVoidsInSiliconByStepwise

/-- The squared derivatives of the offset estimate Hh·na/Ms − hh with respect to na and Ms, weighted by the estimated variances na and Ms, add up to (Hh·na/Ms)²·(1/na + 1/Ms). -/
theorem offset_estimate_propagated_variance (hh na Ms Hh : ℝ) (hhh : 0 < hh) (hna : 0 < na) (hMs : 0 < Ms) (hHh : 0 < Hh) :
    (deriv (fun na ↦ Hh * na / Ms - hh) na) ^ 2 * na + (deriv (fun Ms ↦ Hh * na / Ms - hh) Ms) ^ 2 * Ms = (Hh * na / Ms) ^ 2 * (1 / na + 1 / Ms) := by
  have hder1 : HasDerivAt (fun na ↦ Hh * na / Ms - hh) _ na :=
    (((hasDerivAt_id' _).const_mul Hh).div_const Ms).sub_const hh
  have hder2 : HasDerivAt (fun Ms ↦ Hh * na / Ms - hh) _ Ms :=
    ((hasDerivAt_const _ (Hh * na)).fun_div (hasDerivAt_id' _) (by positivity)).sub_const hh
  rw [hder1.deriv, hder2.deriv]
  field_simp
  ring

/-- For a buried void opened by the etch, the squared rim radius of the pit, written as the squared sphere radius (u + Dd/2)² minus the squared distance (u − Dd/2)² from centre to surface, equals 2·Dd·u. -/
theorem buried_void_pit_rim_radius_squared (u Dd : ℝ) (hu : 0 < u) (hDd : 0 < Dd) :
    (u + Dd / 2) ^ 2 - (u - Dd / 2) ^ 2 = 2 * Dd * u := by
  ring

/-- With cos θ = (u − Dd/2)/(u + Dd/2) for the angle θ between the pit wall at the rim and the flat surface, the ratio (1 − cos θ)/(1 + cos θ), which is the half-angle expression for tan²(θ/2), equals Dd/(2u). -/
theorem pit_wall_half_angle_tangent_squared (u Dd : ℝ) (hu : 0 < u) (hDd : 0 < Dd) (hne : 1 + (u - Dd / 2) / (u + Dd / 2) ≠ 0) :
    (1 - (u - Dd / 2) / (u + Dd / 2)) / (1 + (u - Dd / 2) / (u + Dd / 2)) = Dd / (2 * u) := by
  field_simp
  ring

/-- For a void cut by the polished surface, the squared rim radius after removal hh, written as the squared sphere radius (hh + Dd/2)² minus the squared distance (hh − p + Dd/2)² from centre to surface, equals p·(Dd + 2·hh − p). -/
theorem initially_cut_void_pit_rim_radius_squared (p hh Dd : ℝ) (hp : 0 < p) (hhh : 0 < hh) (hDd : 0 < Dd) :
    (hh + Dd / 2) ^ 2 - (hh - p + Dd / 2) ^ 2 = p * (Dd + 2 * hh - p) := by
  ring

/-- The squared rim radius 2·Dd·hh for a void opened at the very start of etching, minus the squared rim radius p·(Dd + 2·hh − p) for a void cut by the polished surface, equals (Dd − p)·(2·hh − p). -/
theorem difference_of_squared_rim_radii (p hh Dd : ℝ) (hp : 0 < p) (hhh : 0 < hh) (hDd : 0 < Dd) :
    2 * Dd * hh - p * (Dd + 2 * hh - p) = (Dd - p) * (2 * hh - p) := by
  ring

end CountingVoidsInSiliconByStepwise
